import Mathlib

/-!
# Effective length and ionisation slope in the particle balance of a cylindrical plasma

In a steady cylindrical plasma, ionisation by Maxwellian electrons balances the loss of ions, which reach the walls at the Bohm speed. The cylinder has radius Rs and length Ls. The density at the side wall is a times the density on the axis, and the density at the end walls is b times the density in the midplane. With a flat density in the volume, the reciprocal effective length of the balance is 2 (a/Rs + b/Ls).

The ionisation cross-section is taken to rise linearly above a threshold energy. The variable x is the electron temperature, in energy units, divided by this threshold. The ratio of the ionisation rate coefficient to the Bohm speed is then proportional to F(x) = (1 + 2x) exp(−1/x), whose logarithm is log(1 + 2x) − 1/x.
-/

open Real

namespace EffectiveLengthAndIonisationSlopeIn

/-- The reciprocal effective length of the flat-density balance, a sum of a side-wall term and an end-wall term, equals the single fraction 2 (Rs b + Ls a)/(Rs Ls). -/
theorem reciprocal_effective_length_as_single_fraction (a b Rs Ls : ℝ) (ha : 0 < a) (hb : 0 < b) (hRs : 0 < Rs) (hLs : 0 < Ls) :
    2 * (a / Rs + b / Ls) = 2 * (Rs * b + Ls * a) / (Rs * Ls) := by
  field_simp
  ring

/-- The logarithmic slope of F, which is x times the derivative of ln F with respect to x, equals 1/x + 2x/(1 + 2x) for every positive x. -/
theorem logarithmic_slope_of_ionisation_function (x : ℝ) (hx : 0 < x) :
    x * deriv (fun x ↦ log (1 + 2 * x) - 1 / x) x = 1 / x + 2 * x / (1 + 2 * x) := by
  have hder : HasDerivAt (fun x ↦ log (1 + 2 * x) - 1 / x) _ x :=
    ((((hasDerivAt_id' _).const_mul 2).const_add 1).log (by positivity)).fun_sub ((hasDerivAt_const _ 1).fun_div (hasDerivAt_id' _) (by positivity))
  rw [hder.deriv]
  field_simp
  ring

end EffectiveLengthAndIonisationSlopeIn
